import Mathlib

/-!
# The time-dependent virial theorem in a two-level hydrogen packet

Hydrogen with a fixed nucleus and no field, in atomic units, is in an equal superposition of states a and b with principal quantum numbers nu and nu+1 and the same spherical harmonic, l = nu−1. The packet is smallest at time t = 0. Eas and Ebs are the energies, oms the Bohr angular frequency. Saa and Sbb are ⟨r²⟩ in a and b; S0s is the constant part of the packet's ⟨r²⟩. Cs stands for the radial cross-integral constant nu·√(2/(nu+1))·[2√(nu(nu+1))/(2nu+1)]^(2nu+1). With G = (r·p+p·r)/2, kinetic energy T and V = −1/r, gs is the amplitude of ⟨G⟩ and ws that of ⟨2T+V⟩. The closed forms of these quantities are taken as given, as are ⟨G⟩ = gs·sin(oms·t), ⟨2T+V⟩ = ws·cos(oms·t) and ⟨r²⟩ = S0s − Q·cos(oms·t), where Q = 4Cs·nu²(nu+1)³/(2nu+1)².
-/

open Real

namespace TheTimeDependentVirialTheoremIn

/-- The energies Eas = −1/(2nu²) and Ebs = −1/(2(nu+1)²) have the difference Ebs − Eas = oms = (2nu+1)/(2nu²(nu+1)²). -/
theorem level_spacing_eq_bohr_frequency (nu Eas Ebs oms : ℝ) (hnu : 0 < nu) (eEas : Eas = (-1) / (2 * nu ^ 2))
    (eEbs : Ebs = (-1) / (2 * (nu + 1) ^ 2))
    (eoms : oms = (2 * nu + 1) / (2 * nu ^ 2 * (nu + 1) ^ 2)) :
    Ebs - Eas = oms := by
  subst eoms eEbs eEas
  field_simp
  ring

/-- The mean of the closed forms Saa and Sbb for ⟨r²⟩ in the two states equals S0s = (nu+1)(nu+2)(2nu+1)(2nu+3)/4. -/
theorem mean_of_diagonal_r_squared_moments (nu S0s Saa Sbb : ℝ) (hnu : 0 < nu)
    (eS0s : S0s = (nu + 1) * (nu + 2) * (2 * nu + 1) * (2 * nu + 3) / 4)
    (eSaa : Saa = (2 * nu + 1) * (2 * nu + 2) * (nu / 2) ^ 2)
    (eSbb : Sbb = (2 * nu + 1) * (2 * nu + 2) * ((nu + 1) / 2) ^ 2 * (2 * nu + 12) / (2 * nu + 2)) :
    (Saa + Sbb) / 2 = S0s := by
  subst eSbb eSaa eS0s
  field_simp
  ring

end TheTimeDependentVirialTheoremIn
